import Mathlib

/-!
# Charge sums over the R⁻³ tail of the Klopman–Ohno integral

In a crystal, atoms A and B at distance R interact through the Klopman–Ohno integral κ/√(R² + s²), with κ = e²/(4πε₀) and s = ρ_A + ρ_B. The positive length ρ_A = κ/(2g_A) is fixed by the one-centre repulsion integral g_A. At large R the integral is κ/R − κb_AB/R³ + O(R⁻⁵), with tail coefficient b_AB = s²/2. In three dimensions the R⁻³ term gives the energy per cell a logarithm of the summation radius, with a coefficient proportional to Σ q_A q_B s² over the cell's atoms.

The symbols r1, r2, r3 are the lengths ρ of atoms 1, 2, 3. Where charges appear, the cell is neutral and holds three atoms with net charges q1, q2, q3 in units of e. Dsym is Σ q_A ρ_A, Msym is Σ q_A ρ_A², and row1, row2, row3 are Σ_B q_B(ρ_A + ρ_B)² for A = 1, 2, 3.
-/

open Real

namespace ChargeSumsOverTheRTail

/-- In a neutral cell of three atoms, the sum Σ_B q_B(ρ₁ + ρ_B)² for atom 1 equals 2ρ₁ Σ_B q_B ρ_B + Σ_B q_B ρ_B². -/
theorem neutral_cell_row_sum_in_terms_of_moments (r1 r2 r3 q1 q2 q3 Dsym Msym row1 : ℝ) (hr1 : 0 < r1) (hr2 : 0 < r2) (hr3 : 0 < r3)
    (eq3 : q3 = (-q1) - q2) (eDsym : Dsym = q1 * r1 + q2 * r2 + q3 * r3)
    (eMsym : Msym = q1 * r1 ^ 2 + q2 * r2 ^ 2 + q3 * r3 ^ 2)
    (erow1 : row1 = q1 * (r1 + r1) ^ 2 + q2 * (r1 + r2) ^ 2 + q3 * (r1 + r3) ^ 2) :
    row1 = 2 * r1 * Dsym + Msym := by
  subst erow1 eMsym eDsym eq3
  ring

/-- In a neutral cell of three atoms, the double sum of q_A q_B(ρ_A + ρ_B)² over all A and B equals 2(Σ_A q_A ρ_A)². -/
theorem neutral_cell_double_sum_eq_twice_squared_moment (r1 r2 r3 q1 q2 q3 Dsym row1 row2 row3 : ℝ) (hr1 : 0 < r1) (hr2 : 0 < r2) (hr3 : 0 < r3)
    (eq3 : q3 = (-q1) - q2) (eDsym : Dsym = q1 * r1 + q2 * r2 + q3 * r3)
    (erow1 : row1 = q1 * (r1 + r1) ^ 2 + q2 * (r1 + r2) ^ 2 + q3 * (r1 + r3) ^ 2)
    (erow2 : row2 = q1 * (r2 + r1) ^ 2 + q2 * (r2 + r2) ^ 2 + q3 * (r2 + r3) ^ 2)
    (erow3 : row3 = q1 * (r3 + r1) ^ 2 + q2 * (r3 + r2) ^ 2 + q3 * (r3 + r3) ^ 2) :
    q1 * row1 + q2 * row2 + q3 * row3 = 2 * Dsym ^ 2 := by
  subst erow3 erow2 erow1 eDsym eq3
  ring

/-- For two atoms with Klopman–Ohno lengths ρ₁ and ρ₂, the tail coefficients b_AB = (ρ_A + ρ_B)²/2 satisfy b₁₁ + b₂₂ − 2b₁₂ = (ρ₁ − ρ₂)². -/
theorem tail_coefficient_combination_eq_squared_rho_difference (r1 r2 : ℝ) (hr1 : 0 < r1) (hr2 : 0 < r2) :
    (2 * r1) ^ 2 / 2 + (2 * r2) ^ 2 / 2 - (r1 + r2) ^ 2 = (r1 - r2) ^ 2 := by
  ring

end ChargeSumsOverTheRTail
